import Mathlib

/-!
# Nitrogen balance in cyclic etching of GaN

Cyclic etching of GaN removes nitrogen and gallium from a uniformly mixed altered layer at the surface. The layer holds M atoms per area at the start of every cycle, and bulk material entering it replaces all the atoms removed. The nitrogen fraction is y in the layer at the start of a cycle, ynext at the start of the next one, and c in the bulk. One cycle removes a·y nitrogen atoms and b·(1 − y) gallium atoms per area, with constants a and b, so the total removal per area is L = a·y + b·(1 − y). The nitrogen balance is then ynext = y + (c·L − a·y)/M. Two abbreviations are used: D = (1 − c)·a + c·b, and the layer nitrogen fraction ys = c·b/D.
-/

open Real

namespace NitrogenBalanceInCyclicEtchingOf

/-- The derivative of the layer's nitrogen fraction after a cycle with respect to the fraction before it is 1 − D/M. -/
theorem deriv_next_nitrogen_fraction (M a b y c D : ℝ) (hM : 0 < M) (ha : 0 < a) (hb : 0 < b) (hy : 0 < y) (hc : 0 < c)
    (eD : D = (1 - c) * a + c * b) :
    deriv (fun y ↦ y + (c * (a * y + b * (1 - y)) - a * y) / M) y = 1 - D / M := by
  subst eD
  have hder : HasDerivAt (fun y ↦ y + (c * (a * y + b * (1 - y)) - a * y) / M) _ y :=
    (hasDerivAt_id' _).fun_add ((((((hasDerivAt_id' _).const_mul a).fun_add (((hasDerivAt_id' _).const_sub 1).const_mul b)).const_mul c).fun_sub ((hasDerivAt_id' _).const_mul a)).div_const M)
  rw [hder.deriv]
  ring

/-- A layer with nitrogen fraction ys has the same nitrogen fraction after the next cycle. -/
theorem nitrogen_fraction_ys_is_stationary (M a b c D ys : ℝ) (hM : 0 < M) (ha : 0 < a) (hb : 0 < b) (hc : 0 < c) (hne : D ≠ 0)
    (eD : D = (1 - c) * a + c * b) (eys : ys = c * b / D) :
    ys + (c * (a * ys + b * (1 - ys)) - a * ys) / M = ys := by
  subst eys eD
  field_simp
  ring

/-- One cycle multiplies the deviation of the layer's nitrogen fraction from ys by 1 − D/M. -/
theorem deviation_from_ys_after_one_cycle (M a b y c D L ynext ys : ℝ) (hM : 0 < M) (ha : 0 < a) (hb : 0 < b) (hy : 0 < y)
    (hc : 0 < c) (hne : D ≠ 0) (eD : D = (1 - c) * a + c * b) (eL : L = a * y + b * (1 - y))
    (eynext : ynext = y + (c * L - a * y) / M) (eys : ys = c * b / D) :
    ynext - ys = (1 - D / M) * (y - ys) := by
  subst eys eynext eL eD
  grind

/-- The nitrogen removed in a cycle, minus the nitrogen in the same number of bulk atoms, equals D times the deviation of the layer's nitrogen fraction from ys. -/
theorem excess_nitrogen_removal_eq (a b y c D L ys : ℝ) (ha : 0 < a) (hb : 0 < b) (hy : 0 < y) (hc : 0 < c) (hne : D ≠ 0)
    (eD : D = (1 - c) * a + c * b) (eL : L = a * y + b * (1 - y)) (eys : ys = c * b / D) :
    a * y - c * L = D * (y - ys) := by
  subst eys eL eD
  grind

/-- When the layer has nitrogen fraction ys, the material removed in a cycle has the nitrogen fraction c of the bulk. -/
theorem removed_material_has_bulk_composition_at_ys (a b c D ys : ℝ) (ha : 0 < a) (hb : 0 < b) (hc : 0 < c) (hne : D ≠ 0)
    (hne1 : a * ys + b * (1 - ys) ≠ 0) (eD : D = (1 - c) * a + c * b) (eys : ys = c * b / D) :
    a * ys / (a * ys + b * (1 - ys)) = c := by
  subst eys eD
  grind

/-- When the layer has nitrogen fraction ys, one cycle removes a·b/D atoms per area in total. -/
theorem total_removal_at_ys (a b c D ys : ℝ) (ha : 0 < a) (hb : 0 < b) (hc : 0 < c) (hne : D ≠ 0)
    (eD : D = (1 - c) * a + c * b) (eys : ys = c * b / D) :
    a * ys + b * (1 - ys) = a * b / D := by
  subst eys eD
  grind

/-- The removal per cycle from a layer without nitrogen, b, falls short of the total removal at nitrogen fraction ys by the fraction c·(1 − b/a) of the latter. -/
theorem relative_shortfall_of_nitrogen_free_removal (a b c D ys : ℝ) (ha : 0 < a) (hb : 0 < b) (hc : 0 < c) (hne : D ≠ 0)
    (hne1 : a * ys + b * (1 - ys) ≠ 0) (eD : D = (1 - c) * a + c * b) (eys : ys = c * b / D) :
    1 - b / (a * ys + b * (1 - ys)) = c * (1 - b / a) := by
  subst eys eD
  grind

end NitrogenBalanceInCyclicEtchingOf
